import Mathlib

/-!
# Kohler and Muggianu extrapolations of a binary excess Gibbs energy

A binary A-B liquid has the molar excess Gibbs energy X(1 − X)[g0 + g1(2X − 1)], where X is its mole fraction of A and the coefficients g0 and g1 are taken as positive. To carry this energy into a ternary A-B-C liquid with mole fractions xa of A and xb of B, it is evaluated at a chosen binary composition X and multiplied by xa·xb/(X(1 − X)). The Kohler rule chooses X = XK, which keeps the ratio of A to B. The Muggianu rule chooses X = XM, the nearest point of the A-B edge in the equilateral composition triangle. The resulting A-B terms are kohler and muggianu. The ternary composition is also described by ss, the sum of the mole fractions of A and B, and uu, the mole fraction of A minus that of B, divided by ss. Here uu is positive.
-/

open Real

namespace KohlerAndMuggianuExtrapolationsOfA

/-- With the binary composition XK = xa/(xa + xb), the Kohler term is xa·xb·[g0 + g1(xa − xb)/(xa + xb)]. -/
theorem kohler_term_in_ternary_mole_fractions (xa xb g0 g1 XK kohler : ℝ) (hxa : 0 < xa) (hxb : 0 < xb) (hg0 : 0 < g0) (hg1 : 0 < g1)
    (hne : XK * (1 - XK) ≠ 0) (eXK : XK = xa / (xa + xb))
    (ekohler : kohler = xa * xb / (XK * (1 - XK)) * (XK * (1 - XK) * (g0 + g1 * (2 * XK - 1)))) :
    kohler = xa * xb * (g0 + g1 * (xa - xb) / (xa + xb)) := by
  subst ekohler eXK
  grind

/-- With the binary composition XM = (1 + xa − xb)/2, the Muggianu term is xa·xb·[g0 + g1(xa − xb)]. -/
theorem muggianu_term_in_ternary_mole_fractions (xa xb g0 g1 XM muggianu : ℝ) (hxa : 0 < xa) (hxb : 0 < xb) (hg0 : 0 < g0) (hg1 : 0 < g1)
    (hne : XM * (1 - XM) ≠ 0) (eXM : XM = (1 + xa - xb) / 2)
    (emuggianu : muggianu = xa * xb / (XM * (1 - XM)) * (XM * (1 - XM) * (g0 + g1 * (2 * XM - 1)))) :
    muggianu = xa * xb * (g0 + g1 * (xa - xb)) := by
  subst emuggianu eXM
  grind

/-- The factor x_A·x_B·(x_A − x_B)·x_C/(x_A + x_B), which multiplies g1 in the Kohler term minus the Muggianu term, equals ss²(1 − ss)·uu(1 − uu²)/4. Here x_A, x_B and x_C are the ternary mole fractions, expressed through ss and uu. -/
theorem kohler_muggianu_difference_factor_in_separated_variables (ss uu : ℝ) (hss : 0 < ss) (huu : 0 < uu)
    (hne : ss * (1 + uu) / 2 + ss * (1 - uu) / 2 ≠ 0) :
    ss * (1 + uu) / 2 * (ss * (1 - uu) / 2) * (ss * (1 + uu) / 2 - ss * (1 - uu) / 2) * (1 - ss * (1 + uu) / 2 - ss * (1 - uu) / 2) / (ss * (1 + uu) / 2 + ss * (1 - uu) / 2) = ss ^ 2 * (1 - ss) * uu * (1 - uu ^ 2) / 4 := by
  field_simp
  ring

/-- The factor ss²(1 − ss), set by the total fraction of A and B, differs from 4/27 by exactly (ss − 2/3)²(ss + 1/3). -/
theorem total_ab_factor_gap_from_four_twenty_sevenths (ss : ℝ) (hss : 0 < ss) :
    4 / 27 - ss ^ 2 * (1 - ss) = (ss - 2 / 3) ^ 2 * (ss + 1 / 3) := by
  ring

/-- The factor uu(1 − uu²), set by the division between A and B, differs from 2/(3√3) by exactly (uu − 1/√3)²(uu + 2/√3). -/
theorem ab_division_factor_gap_from_two_over_three_sqrt_three (uu : ℝ) (huu : 0 < uu) :
    2 / (3 * √3) - uu * (1 - uu ^ 2) = (uu - 1 / √3) ^ 2 * (uu + 2 / √3) := by
  grind

end KohlerAndMuggianuExtrapolationsOfA
